import Mathlib

/-!
# Hydrogen shell in electric and magnetic fields: two algebraic steps

A nonrelativistic, spinless electron bound to a fixed point proton is in weak, static, uniform electric and magnetic fields, treated to first order in atomic units. The symbol ns is the principal quantum number n, taken in the theorems as a positive real number. The unperturbed shell energy is Eₙ = −1/(2n²).

Within the shell, the orbital angular momentum 𝐋 and the Runge–Lenz vector 𝐀 give two commuting angular momenta, 𝐉₁ = (𝐋 − n𝐀)/2 and 𝐉₂ = (𝐋 + n𝐀)/2, each with square (n² − 1)/4. With P the projector onto the shell and 𝐫 the electron's position, 3P𝐀P = 4EₙP𝐫P, so 3/(4Eₙ) is the factor that multiplies 𝐀 to give 𝐫 within the shell. These operator relations are taken as given; the theorems prove the algebra of their coefficients.
-/

open Real

namespace HydrogenShellInElectricAndMagnetic

/-- The value (n² − 1)/4 of 𝐉₁² and 𝐉₂² in shell n equals j(j + 1) with j = (n − 1)/2. -/
theorem angular_momentum_square_value_eq_j_mul_j_add_one (ns : ℝ) (hns : 0 < ns) :
    (ns ^ 2 - 1) / 4 = (ns - 1) / 2 * ((ns - 1) / 2 + 1) := by
  ring

/-- With the shell energy Eₙ = −1/(2n²), the factor 3/(4Eₙ) equals −(3/2)n². -/
theorem position_runge_lenz_factor_eq_neg_three_halves_n_sq (ns : ℝ) (hns : 0 < ns) (hne : 4 * ((-1) / (2 * ns ^ 2)) ≠ 0) :
    3 / (4 * ((-1) / (2 * ns ^ 2))) = (-3) * ns ^ 2 / 2 := by
  field_simp
  ring

end HydrogenShellInElectricAndMagnetic
